import Mathlib

/-!
# Shallow acceptor in the spherical model: band coupling and an energy bound

A hole is bound to a point-charge acceptor in a semiconductor whose valence-band edge is fourfold degenerate, with angular momentum J = 3/2. y1, y2, y3 are the Luttinger parameters γ₁, γ₂, γ₃. The rotational average of the kinetic energy is (y1/2m₀)(p² − μ Q:T), with p the momentum, m₀ the free-electron mass, and Q and T the symmetric traceless tensors built from p and J. In it, y2 has weight 2/5 and y3 has weight 3/5.

Lengths are in units of 4πε₀εħ²y1/(m₀e²), energies in units of m₀e⁴/(2(4πε₀ε)²ħ²y1), with ε the relative permittivity. A purely heavy-hole or purely light-hole S3/2 state has kinetic energy c⟨k²⟩, where c is 1 − μ or 1 + μ respectively, and k is the wave number. In the potential −2Z/r, with Z the charge number, its energy is at least c⟨k²⟩ − (4/3)Z√⟨k²⟩.
-/

open Real

namespace ShallowAcceptorInTheSphericalModel

/-- The spherical coupling μ, written as twice the weighted sum of γ₂ (weight 2/5) and γ₃ (weight 3/5) divided by γ₁, equals (6γ₃ + 4γ₂)/(5γ₁). -/
theorem spherical_coupling_from_luttinger_parameters (y1 y2 y3 : ℝ) (hy1 : 0 < y1) (hy2 : 0 < y2) (hy3 : 0 < y3) :
    2 * (2 / 5 * y2 + 3 / 5 * y3) / y1 = (6 * y3 + 4 * y2) / (5 * y1) := by
  ring

/-- At √⟨k²⟩ = 2Z/(3c), the expression c⟨k²⟩ − (4/3)Z√⟨k²⟩ has the value −4Z²/(9c). -/
theorem energy_bound_at_given_rms_wave_number (Z c : ℝ) (hZ : 0 < Z) (hc : 0 < c) :
    c * (2 * Z / (3 * c)) ^ 2 - 4 / 3 * Z * (2 * Z / (3 * c)) = (-4) * Z ^ 2 / (9 * c) := by
  field_simp
  ring

end ShallowAcceptorInTheSphericalModel
